import Mathlib

/-!
# Steady flux and start-up lag of silicon epitaxy from SiCl₄ through a stagnant gas layer

Silicon grows from dilute SiCl₄, which diffuses with diffusivity Ds through a stagnant, initially precursor-free gas layer of thickness ds. The wafer (x = 0) consumes it with first-order rate constant ks. From time zero, the outer edge (x = ds) is held at number density Cs.

With Bs = ks·ds/Ds and ths = 1/(1+Bs), the steady profile is Cs·(ths+(1−ths)·x/ds). Gs = Cs/(1/ks+ds/Ds) is the steady flux into the wafer, which is the growth rate times the film's atomic number density.

At late times the film thickness is proportional to time minus the lag tl. The formula tl = ds²/(6Ds)·(3+Bs)/(1+Bs) is taken as a premise. The lag's sensitivity exponent is ss = 2Bs/((1+Bs)(3+Bs)). The symbols b and sb stand for Bs and ss, u is the scaled position x/ds, and z is an arbitrary positive parameter.
-/

open Real

namespace SteadyFluxAndStartUpLag

/-- At the outer edge of the layer, x = ds, the linear steady profile takes the imposed number density Cs. -/
theorem steady_profile_at_outer_edge (ds Ds ks Cs : ℝ) (hds : 0 < ds) (hDs : 0 < Ds) (hks : 0 < ks) (hCs : 0 < Cs) :
    Cs * (1 / (1 + ks * ds / Ds) + (1 - 1 / (1 + ks * ds / Ds)) * ds / ds) = Cs := by
  field_simp
  ring

/-- For the linear steady profile, the diffusive flux into the wafer, Ds times the gradient at x = 0, equals the reaction rate, ks times the number density there. -/
theorem steady_profile_satisfies_wafer_condition (ds Ds ks Cs : ℝ) (hds : 0 < ds) (hDs : 0 < Ds) (hks : 0 < ks) (hCs : 0 < Cs) :
    Ds * deriv (fun x ↦ Cs * (1 / (1 + ks * ds / Ds) + (1 - 1 / (1 + ks * ds / Ds)) * x / ds)) 0 = ks * (Cs * (1 / (1 + ks * ds / Ds) + (1 - 1 / (1 + ks * ds / Ds)) * 0 / ds)) := by
  have hder : HasDerivAt (fun x ↦ Cs * (1 / (1 + ks * ds / Ds) + (1 - 1 / (1 + ks * ds / Ds)) * x / ds)) _ 0 :=
    ((((hasDerivAt_id' _).const_mul (1 - 1 / (1 + ks * ds / Ds))).div_const ds).const_add (1 / (1 + ks * ds / Ds))).const_mul Cs
  rw [hder.deriv]
  field_simp
  ring

/-- For the profile (cosh(zu) + b·sinh(zu)/z)/(cosh z + b·sinh z/z), the derivative with respect to u at u = 0 equals b times the value there. This is the wafer boundary condition in the scaled position u. -/
theorem hyperbolic_profile_satisfies_scaled_wafer_condition (b z : ℝ) (hb : 0 < b) (hz : 0 < z) :
    deriv (fun u ↦ (cosh (z * u) + b * sinh (z * u) / z) / (cosh z + b * sinh z / z)) 0 = b * ((cosh (z * 0) + b * sinh (z * 0) / z) / (cosh z + b * sinh z / z)) := by
  have hder : HasDerivAt (fun u ↦ (cosh (z * u) + b * sinh (z * u) / z) / (cosh z + b * sinh z / z)) _ 0 :=
    (((hasDerivAt_id' _).const_mul z).cosh.fun_add ((((hasDerivAt_id' _).const_mul z).sinh.const_mul b).div_const z)).div_const (cosh z + b * sinh z / z)
  rw [hder.deriv]
  simp only [Real.sinh_eq, Real.cosh_eq, Real.tanh_eq_sinh_div_cosh]
  field_simp
  ring

/-- The reaction rate at the wafer, ks times the steady number density at x = 0, equals Gs = Cs/(1/ks + ds/Ds). -/
theorem steady_reaction_rate_eq_steady_flux (ds Ds ks Cs Gs : ℝ) (hds : 0 < ds) (hDs : 0 < Ds) (hks : 0 < ks) (hCs : 0 < Cs)
    (eGs : Gs = Cs / (1 / ks + ds / Ds)) :
    ks * (Cs * (1 / (1 + ks * ds / Ds) + (1 - 1 / (1 + ks * ds / Ds)) * 0 / ds)) = Gs := by
  subst eGs
  field_simp
  ring

/-- The lag equals ds²/Ds times the mean of 1/2 and 1/6 with weights ths and 1 − ths. -/
theorem lag_as_weighted_mean (ds Ds ks Bs ths tl : ℝ) (hds : 0 < ds) (hDs : 0 < Ds) (hks : 0 < ks)
    (eBs : Bs = ks * ds / Ds) (eths : ths = 1 / (1 + Bs))
    (etl : tl = ds ^ 2 / (6 * Ds) * (3 + Bs) / (1 + Bs)) :
    tl = ds ^ 2 / Ds * (ths / 2 + (1 - ths) / 6) := by
  subst etl eths eBs
  field_simp
  ring

/-- The lag equals the diffusion time ds²/(6Ds) times the shape factor 1 + 2·ths. -/
theorem lag_eq_diffusion_time_mul_shape_factor (ds Ds ks Bs ths tl : ℝ) (hds : 0 < ds) (hDs : 0 < Ds) (hks : 0 < ks)
    (eBs : Bs = ks * ds / Ds) (eths : ths = 1 / (1 + Bs))
    (etl : tl = ds ^ 2 / (6 * Ds) * (3 + Bs) / (1 + Bs)) :
    tl = ds ^ 2 / (6 * Ds) * (1 + 2 * ths) := by
  subst etl eths eBs
  field_simp
  ring

/-- The lag equals the diffusion time ds²/(6Ds) plus the term ds²/(3(Ds + ks·ds)), which contains the surface rate constant. -/
theorem lag_eq_diffusion_time_add_surface_term (ds Ds ks Bs tl : ℝ) (hds : 0 < ds) (hDs : 0 < Ds) (hks : 0 < ks)
    (eBs : Bs = ks * ds / Ds) (etl : tl = ds ^ 2 / (6 * Ds) * (3 + Bs) / (1 + Bs)) :
    tl = ds ^ 2 / (6 * Ds) + ds ^ 2 / (3 * (Ds + ks * ds)) := by
  subst etl eBs
  field_simp
  ring

/-- For positive b, the sensitivity exponent sb = 2b/((1 + b)(3 + b)) can be written as 2/(4 + b + 3/b). -/
theorem sensitivity_exponent_alternative_form (b sb : ℝ) (hb : 0 < b) (esb : sb = 2 * b / ((1 + b) * (3 + b))) :
    sb = 2 / (4 + b + 3 / b) := by
  subst esb
  field_simp
  ring

/-- At fixed layer thickness and surface rate constant, the logarithmic derivative of the lag with respect to the diffusivity, ∂ln tl/∂ln Ds, is −(1 − ss). -/
theorem lag_log_derivative_in_diffusivity (ds Ds ks Bs ss tl : ℝ) (hds : 0 < ds) (hDs : 0 < Ds) (hks : 0 < ks)
    (eBs : Bs = ks * ds / Ds) (ess : ss = 2 * Bs / ((1 + Bs) * (3 + Bs)))
    (etl : tl = ds ^ 2 / (6 * Ds) * (3 + Bs) / (1 + Bs)) :
    Ds * deriv (fun Ds ↦ ds ^ 2 / (6 * Ds) * (3 + ks * ds / Ds) / (1 + ks * ds / Ds)) Ds / tl = -(1 - ss) := by
  subst etl ess eBs
  have hder : HasDerivAt (fun Ds ↦ ds ^ 2 / (6 * Ds) * (3 + ks * ds / Ds) / (1 + ks * ds / Ds)) _ Ds :=
    (((hasDerivAt_const _ (ds ^ 2)).fun_div ((hasDerivAt_id' _).const_mul 6) (by positivity)).fun_mul (((hasDerivAt_const _ (ks * ds)).fun_div (hasDerivAt_id' _) (by positivity)).const_add 3)).fun_div (((hasDerivAt_const _ (ks * ds)).fun_div (hasDerivAt_id' _) (by positivity)).const_add 1) (by positivity)
  rw [hder.deriv]
  field_simp
  ring

/-- At fixed layer thickness and diffusivity, the logarithmic derivative of the lag with respect to the surface rate constant, ∂ln tl/∂ln ks, is −ss. -/
theorem lag_log_derivative_in_rate_constant (ds Ds ks Bs ss tl : ℝ) (hds : 0 < ds) (hDs : 0 < Ds) (hks : 0 < ks)
    (eBs : Bs = ks * ds / Ds) (ess : ss = 2 * Bs / ((1 + Bs) * (3 + Bs)))
    (etl : tl = ds ^ 2 / (6 * Ds) * (3 + Bs) / (1 + Bs)) :
    ks * deriv (fun ks ↦ ds ^ 2 / (6 * Ds) * (3 + ks * ds / Ds) / (1 + ks * ds / Ds)) ks / tl = -ss := by
  subst etl ess eBs
  have hder : HasDerivAt (fun ks ↦ ds ^ 2 / (6 * Ds) * (3 + ks * ds / Ds) / (1 + ks * ds / Ds)) _ ks :=
    (((((hasDerivAt_id' _).mul_const ds).div_const Ds).const_add 3).const_mul (ds ^ 2 / (6 * Ds))).fun_div ((((hasDerivAt_id' _).mul_const ds).div_const Ds).const_add 1) (by positivity)
  rw [hder.deriv]
  field_simp
  ring

/-- At fixed Cs, ds and Ds, the logarithmic derivative of the steady flux with respect to the surface rate constant, ∂ln Gs/∂ln ks, is ths. -/
theorem steady_flux_log_derivative_in_rate_constant (ds Ds ks Cs Gs Bs ths : ℝ) (hds : 0 < ds) (hDs : 0 < Ds) (hks : 0 < ks) (hCs : 0 < Cs)
    (eGs : Gs = Cs / (1 / ks + ds / Ds)) (eBs : Bs = ks * ds / Ds)
    (eths : ths = 1 / (1 + Bs)) :
    ks * deriv (fun ks ↦ Cs / (1 / ks + ds / Ds)) ks / Gs = ths := by
  subst eths eBs eGs
  have hder : HasDerivAt (fun ks ↦ Cs / (1 / ks + ds / Ds)) _ ks :=
    (hasDerivAt_const _ Cs).fun_div (((hasDerivAt_const _ 1).fun_div (hasDerivAt_id' _) (by positivity)).add_const (ds / Ds)) (by positivity)
  rw [hder.deriv]
  field_simp
  ring

/-- At fixed Cs, ds and ks, the logarithmic derivative of the steady flux with respect to the diffusivity, ∂ln Gs/∂ln Ds, is 1 − ths. -/
theorem steady_flux_log_derivative_in_diffusivity (ds Ds ks Cs Gs Bs ths : ℝ) (hds : 0 < ds) (hDs : 0 < Ds) (hks : 0 < ks) (hCs : 0 < Cs)
    (eGs : Gs = Cs / (1 / ks + ds / Ds)) (eBs : Bs = ks * ds / Ds)
    (eths : ths = 1 / (1 + Bs)) :
    Ds * deriv (fun Ds ↦ Cs / (1 / ks + ds / Ds)) Ds / Gs = 1 - ths := by
  subst eths eBs eGs
  have hder : HasDerivAt (fun Ds ↦ Cs / (1 / ks + ds / Ds)) _ Ds :=
    (hasDerivAt_const _ Cs).fun_div (((hasDerivAt_const _ ds).fun_div (hasDerivAt_id' _) (by positivity)).const_add (1 / ks)) (by positivity)
  rw [hder.deriv]
  field_simp
  ring

end SteadyFluxAndStartUpLag
